import Mathlib

/-!
# The Kukkonen–Overhauser interaction and heat current in the electron gas

In an unpolarised electron gas with static linear response, two electrons feel the Kukkonen–Overhauser interaction Wplus + (σ₁·σ₂)Wminus. At wave number q, v = e²/(ε₀q²), chi0 is the (negative) Lindhard function, and Qq = −v·chi0. Gp and Gm are the density and spin local-field factors, assumed positive. The density and spin responses are chinn = chi0/Dp and chiS = chi0/Dm. Lam is the vertex factor, epsq the dielectric function. Denominators are assumed nonzero.

Nsym is the Fermi-level density of states per volume (both spins). The q→0 limit of Nsym·v·Gp is aa = 1−κ₀/κ, with κ the compressibility and κ₀ its free value.

Further, mm is the electron mass, hb is ħ, kk the Fermi wave number, and kt Boltzmann's constant times temperature. Jq is the leading-order heat current density divided by Φ₀ for the deviation δf = −(∂f/∂E)Φ₀(E−μ)cos(α)/kt from the Fermi distribution f, with α the angle between wave vector and heat flow.
-/

open Real

namespace TheKukkonenOverhauserInteractionAndHeat

/-- The dielectric function 1 + Lam·Qq equals the vertex factor Lam = 1/(1 − Gp·Qq) times the density-response denominator Dp = 1 + (1 − Gp)Qq. -/
theorem dielectric_function_eq_vertex_mul_denominator (Qq Gp Dp Lam epsq : ℝ) (hQq : 0 < Qq) (hGp : 0 < Gp) (hne : 1 - Gp * Qq ≠ 0)
    (eDp : Dp = 1 + (1 - Gp) * Qq) (eLam : Lam = 1 / (1 - Gp * Qq))
    (eepsq : epsq = 1 + Lam * Qq) :
    epsq = Lam * Dp := by
  subst eepsq eLam eDp
  field_simp
  ring

/-- The factor 1 + v·chinn that screens the interaction between two test charges is the inverse of the dielectric function epsq = 1 + Lam·Qq. -/
theorem test_charge_screening_eq_inverse_dielectric_function (v Qq Gp Dp chi0 chinn Lam epsq : ℝ) (hv : 0 < v) (hQq : 0 < Qq) (hGp : 0 < Gp)
    (hne : Dp ≠ 0) (hne1 : 1 - Gp * Qq ≠ 0) (hne2 : epsq ≠ 0) (eDp : Dp = 1 + (1 - Gp) * Qq)
    (echi0 : chi0 = (-Qq) / v) (echinn : chinn = chi0 / Dp) (eLam : Lam = 1 / (1 - Gp * Qq))
    (eepsq : epsq = 1 + Lam * Qq) :
    1 + v * chinn = 1 / epsq := by
  subst eepsq eLam echinn echi0 eDp
  grind

/-- The interaction of an electron with a test charge, the bare v plus the induced density's contribution felt through v(1 − Gp), equals Lam times the screened interaction v/epsq. -/
theorem electron_test_charge_interaction_has_one_vertex_factor (v Qq Gp Lam Dp chi0 chinn epsq : ℝ) (hv : 0 < v) (hQq : 0 < Qq) (hGp : 0 < Gp)
    (hne : 1 - Gp * Qq ≠ 0) (hne1 : Dp ≠ 0) (hne2 : epsq ≠ 0)
    (eLam : Lam = 1 / (1 - Gp * Qq)) (eDp : Dp = 1 + (1 - Gp) * Qq)
    (echi0 : chi0 = (-Qq) / v) (echinn : chinn = chi0 / Dp) (eepsq : epsq = 1 + Lam * Qq) :
    v + v * (1 - Gp) * chinn * v = Lam * v / epsq := by
  subst eepsq echinn echi0 eDp eLam
  grind

/-- The spin-independent electron–electron interaction Wplus = v + [v(1 − Gp)]²·chinn equals v[1 + Gp(1 − Gp)Qq]/Dp. -/
theorem spin_independent_interaction_as_single_fraction (v Qq Gp Dp chi0 chinn Wplus : ℝ) (hv : 0 < v) (hQq : 0 < Qq) (hGp : 0 < Gp)
    (hne : Dp ≠ 0) (eDp : Dp = 1 + (1 - Gp) * Qq) (echi0 : chi0 = (-Qq) / v)
    (echinn : chinn = chi0 / Dp) (eWplus : Wplus = v + (v * (1 - Gp)) ^ 2 * chinn) :
    Wplus = v * (1 + Gp * (1 - Gp) * Qq) / Dp := by
  subst eWplus echinn echi0 eDp
  field_simp
  ring

/-- The spin-independent interaction Wplus is the sum of the local-field term v·Gp and the screened term v(1 − Gp)/Dp. -/
theorem spin_independent_interaction_as_local_field_plus_screened_term (v Qq Gp Dp chi0 chinn Wplus : ℝ) (hv : 0 < v) (hQq : 0 < Qq) (hGp : 0 < Gp)
    (hne : Dp ≠ 0) (eDp : Dp = 1 + (1 - Gp) * Qq) (echi0 : chi0 = (-Qq) / v)
    (echinn : chinn = chi0 / Dp) (eWplus : Wplus = v + (v * (1 - Gp)) ^ 2 * chinn) :
    Wplus = v * Gp + v * (1 - Gp) / Dp := by
  subst eWplus echinn echi0 eDp
  field_simp
  ring

/-- The coefficient Wminus = (v·Gm)²·chiS of σ₁·σ₂ in the interaction equals −v·Gm²·Qq/Dm, where Dm = 1 − Gm·Qq. -/
theorem spin_dependent_interaction_closed_form (v Qq Gm Dm chi0 chiS Wminus : ℝ) (hv : 0 < v) (hQq : 0 < Qq) (hGm : 0 < Gm)
    (hne : Dm ≠ 0) (eDm : Dm = 1 - Gm * Qq) (echi0 : chi0 = (-Qq) / v)
    (echiS : chiS = chi0 / Dm) (eWminus : Wminus = (v * Gm) ^ 2 * chiS) :
    Wminus = (-v) * Gm ^ 2 * Qq / Dm := by
  subst eWminus echiS echi0 eDm
  field_simp

/-- The inverse vertex factor 1 − Gp·Qq times the numerator 1 + Gp(1 − Gp)Qq of Wplus/v, minus 1, factorises as −Gp²·Qq·Dp. -/
theorem vertex_form_remainder_factorises (Qq Gp Dp : ℝ) (hQq : 0 < Qq) (hGp : 0 < Gp) (eDp : Dp = 1 + (1 - Gp) * Qq) :
    (1 - Gp * Qq) * (1 + Gp * (1 - Gp) * Qq) - 1 = (-Gp ^ 2) * Qq * Dp := by
  subst eDp
  ring

/-- The spin-independent interaction Wplus equals the test-charge interaction with a vertex factor at each end, Lam²·v/epsq, plus the term (v·Gp)²·chi0·Lam. -/
theorem spin_independent_interaction_vertex_form (v Qq Gp Lam Dp chi0 chinn Wplus epsq : ℝ) (hv : 0 < v) (hQq : 0 < Qq) (hGp : 0 < Gp)
    (hne : 1 - Gp * Qq ≠ 0) (hne1 : Dp ≠ 0) (hne2 : epsq ≠ 0)
    (eLam : Lam = 1 / (1 - Gp * Qq)) (eDp : Dp = 1 + (1 - Gp) * Qq)
    (echi0 : chi0 = (-Qq) / v) (echinn : chinn = chi0 / Dp)
    (eWplus : Wplus = v + (v * (1 - Gp)) ^ 2 * chinn) (eepsq : epsq = 1 + Lam * Qq) :
    Wplus = Lam ^ 2 * v / epsq + (v * Gp) ^ 2 * chi0 * Lam := by
  subst eepsq eWplus echinn echi0 eDp eLam
  grind

/-- For positive aa ≠ 1, the terms 1/(1 − aa) and −aa²/(1 − aa) add up to 1 + aa. They are the long-wavelength values of the two terms of the vertex form, in units of 1/Nsym. -/
theorem long_wavelength_vertex_terms_sum_to_one_add_aa (aa : ℝ) (haa : 0 < aa) (hne : 1 - aa ≠ 0) :
    1 / (1 - aa) - aa ^ 2 / (1 - aa) = 1 + aa := by
  field_simp
  ring

/-- With Nsym = mm·kk/(π²·hb²) and the Fermi velocity v_F = hb·kk/mm, the heat current density per unit amplitude, Jq = Nsym·(v_F/3)·kt·π²/3, equals kk²·kt/(9·hb). -/
theorem heat_current_per_amplitude_closed_form (mm hb kk kt Nsym Jq : ℝ) (hmm : 0 < mm) (hhb : 0 < hb) (hkk : 0 < kk) (hkt : 0 < kt)
    (eNsym : Nsym = mm * kk / (π ^ 2 * hb ^ 2))
    (eJq : Jq = Nsym * (hb * kk / mm) / 3 * kt * π ^ 2 / 3) :
    Jq = kk ^ 2 * kt / (9 * hb) := by
  subst eJq eNsym
  field_simp
  ring

end TheKukkonenOverhauserInteractionAndHeat
